import Mathlib

/-!
# A quartz plate loaded with a film: interface slopes and the resonance expression

A quartz plate (−hs < z < 0) carries a bonded film (0 < z < ds), so hs and ds are their thicknesses. Both layers are homogeneous, linear and lossless, and vibrate in thickness shear with traction-free outer faces. The displacement profiles are Aq·cos(kq·(z + hs)) in the plate and Bf·cos(kf·(z − ds)) in the film, with amplitudes Aq, Bf and wavenumbers kq, kf.

The phases across plate and film are a = kq·hs and pb = kf·ds. Zs is the acoustic impedance of the quartz divided by that of the film. Continuity of displacement and shear stress at z = 0 gives the resonance condition cos(a)·sin(pb) + Zs·sin(a)·cos(pb) = 0. The angle th = π − a equals π(f_q − f)/f_q, where f_q is the bare plate's fundamental frequency and f the loaded frequency. The parameters kq, hs, Aq, kf, ds, Bf, pb, Zs and th are taken positive.
-/

open Real

namespace AQuartzPlateLoadedWithA

/-- At the interface z = 0, the derivative with respect to z of the plate's displacement profile Aq·cos(kq·(z + hs)) is −Aq·kq·sin(kq·hs). -/
theorem plate_displacement_slope_at_interface (kq hs Aq : ℝ) (hkq : 0 < kq) (hhs : 0 < hs) (hAq : 0 < Aq) :
    deriv (fun z ↦ Aq * cos (kq * (z + hs))) 0 = (-Aq) * kq * sin (kq * hs) := by
  have hder : HasDerivAt (fun z ↦ Aq * cos (kq * (z + hs))) _ 0 :=
    (((hasDerivAt_id' _).add_const hs).const_mul kq).cos.const_mul Aq
  rw [hder.deriv]
  ring

/-- At the interface z = 0, the derivative with respect to z of the film's displacement profile Bf·cos(kf·(z − ds)) is Bf·kf·sin(kf·ds). -/
theorem film_displacement_slope_at_interface (kf ds Bf : ℝ) (hkf : 0 < kf) (hds : 0 < ds) (hBf : 0 < Bf) :
    deriv (fun z ↦ Bf * cos (kf * (z - ds))) 0 = Bf * kf * sin (kf * ds) := by
  have hder : HasDerivAt (fun z ↦ Bf * cos (kf * (z - ds))) _ 0 :=
    (((hasDerivAt_id' _).sub_const ds).const_mul kf).cos.const_mul Bf
  rw [hder.deriv]
  simp
  ring

/-- With the phase across the plate written as π − th, the left side of the resonance condition equals Zs·sin(th)·cos(pb) − cos(th)·sin(pb). -/
theorem resonance_expression_in_frequency_drop_angle (pb Zs th : ℝ) (hpb : 0 < pb) (hZs : 0 < Zs) (hth : 0 < th) :
    cos (π - th) * sin pb + Zs * sin (π - th) * cos pb = Zs * sin th * cos pb - cos th * sin pb := by
  simp
  ring

end AQuartzPlateLoadedWithA
